import Mathlib

/-!
# Charge and mass of a one-electron atom from its binding energy and polarisability

A nonrelativistic particle of charge −1 and mass ms is bound to a Coulomb centre of charge Zs in a uniform electric field F (atomic units). To second order its ground level is −Ibf − ½·alf·F², where Ibf is the field-free binding energy and alf the static polarisability. The relations Ibf = ms·Zs²/2 and alf = 9/(2·ms³·Zs⁴) are taken as premises. The actual field is ks times the nominal field plus a constant stray field, so the curvature of the Stark shift against the nominal field gives the apparent polarisability ks²·alf. The number t is a positive rescaling factor. For an electron and a free nucleus of unit charge and mass M, in electron masses, the reduced mass is mr = M/(1 + M), so that M = mr/(1 − mr).
-/

open Real

namespace ChargeAndMassOfAOne

/-- For positive charge Zs and mass ms, with binding energy Ibf = ms·Zs²/2 and polarisability alf = 9/(2·ms³·Zs⁴), the mass equals 9/(8·alf·Ibf²). -/
theorem mass_from_polarisability_and_binding_energy (Zs ms Ibf alf : ℝ) (hZs : 0 < Zs) (hms : 0 < ms) (eIbf : Ibf = ms * Zs ^ 2 / 2)
    (ealf : alf = 9 / (2 * ms ^ 3 * Zs ^ 4)) :
    9 / (8 * alf * Ibf ^ 2) = ms := by
  subst ealf eIbf
  field_simp
  ring

/-- For positive Zs, ms, ks and t, the apparent polarisability ks²·alf, with alf = 9/(2·ms³·Zs⁴), is unchanged by the substitution Zs → Zs/t, ms → t²·ms, ks → t·ks. -/
theorem apparent_polarisability_invariant_under_rescaling (Zs ms ks t alf : ℝ) (hZs : 0 < Zs) (hms : 0 < ms) (hks : 0 < ks) (ht : 0 < t)
    (ealf : alf = 9 / (2 * ms ^ 3 * Zs ^ 4)) :
    (t * ks) ^ 2 * 9 / (2 * (t ^ 2 * ms) ^ 3 * (Zs / t) ^ 4) = ks ^ 2 * alf := by
  subst ealf
  field_simp

/-- For mr > 0 and mr ≠ 1, the nuclear mass M = mr/(1 − mr), as a function of the reduced mass mr, satisfies (1 − mr)·dM/dmr = 1 + M. -/
theorem nuclear_mass_sensitivity_to_reduced_mass (mr : ℝ) (hmr : 0 < mr) (hne : 1 - mr ≠ 0) :
    (1 - mr) * deriv (fun mr ↦ mr / (1 - mr)) mr = 1 + mr / (1 - mr) := by
  have hder : HasDerivAt (fun mr ↦ mr / (1 - mr)) _ mr :=
    (hasDerivAt_id' _).fun_div ((hasDerivAt_id' _).const_sub 1) hne
  rw [hder.deriv]
  field_simp
  ring

end ChargeAndMassOfAOne
